import Mathlib

/-!
# Molybdenum oxide trimer and hydroxide in humid gas over solid MoO₃

Solid MoO₃ of unit activity is in equilibrium with a humid ideal gas that contains molybdenum as the trimer (MoO₃)₃ and the hydroxide MoO₂(OH)₂. The partial pressure of water is p, that of the trimer is k3, and that of the hydroxide is k1 · p, where k1 is a pure number.

A cell of volume v at temperature T exchanges molecules with the solid and the gas. It holds at most one molybdenum-bearing molecule or, in a second version, at most two. The empty cell has statistical weight 1, a cell with one trimer z3 = k3 · v/(k_B · T), and a cell with one hydroxide z1 = k1 · p · v/(k_B · T), where k_B is the Boltzmann constant. The variable y is a counting factor: each weight is multiplied by y once per molybdenum atom, and y = 1 restores the original weights.
-/

open Real

namespace MolybdenumOxideTrimerAndHydroxideIn

/-- In a cell that holds at most one molecule, the mean number of hydroxide molecules, computed as z1 times the derivative of the logarithm of the sum of weights with respect to z1, is z1 / (1 + z3 + z1). -/
theorem mean_hydroxide_number_single_occupancy (z1 z3 : ℝ) (hz1 : 0 < z1) (hz3 : 0 < z3) :
    z1 * deriv (fun z1 ↦ log (1 + z3 + z1)) z1 = z1 / (1 + z3 + z1) := by
  have hder : HasDerivAt (fun z1 ↦ log (1 + z3 + z1)) _ z1 :=
    ((hasDerivAt_id' _).const_add (1 + z3)).log (by positivity)
  rw [hder.deriv]
  ring

/-- In a cell that holds at most one molecule, the mean number of molybdenum atoms, computed as the derivative of the logarithm of the sum of weights with respect to y at y = 1, is (3 z3 + z1) / (1 + z3 + z1). -/
theorem mean_molybdenum_atom_number_single_occupancy (z1 z3 : ℝ) (hz1 : 0 < z1) (hz3 : 0 < z3) :
    deriv (fun y ↦ log (1 + z3 * y ^ 3 + z1 * y)) 1 = (3 * z3 + z1) / (1 + z3 + z1) := by
  have hder : HasDerivAt (fun y ↦ log (1 + z3 * y ^ 3 + z1 * y)) _ 1 :=
    (((((hasDerivAt_id' _).fun_pow 3).const_mul z3).const_add 1).fun_add ((hasDerivAt_id' _).const_mul z1)).log (by positivity)
  rw [hder.deriv]
  ring

/-- The hydroxide's share of the molybdenum atoms in the gas, k1 p / (3 k3 + k1 p), equals p / (p + p*) with the pressure p* = 3 k3 / k1. -/
theorem hydroxide_share_of_molybdenum_atoms_eq (k1 k3 p : ℝ) (hk1 : 0 < k1) (hk3 : 0 < k3) (hp : 0 < p) :
    k1 * p / (3 * k3 + k1 * p) = p / (p + 3 * k3 / k1) := by
  field_simp
  ring

/-- In a cell that holds at most two molecules, the mean number of hydroxide molecules, computed as z1 times the derivative of the logarithm of the sum of weights with respect to z1, is z1 times the sum of weights for at most one molecule divided by that for at most two. -/
theorem mean_hydroxide_number_double_occupancy (z1 z3 : ℝ) (hz1 : 0 < z1) (hz3 : 0 < z3) :
    z1 * deriv (fun z1 ↦ log (1 + z3 + z1 + z3 ^ 2 / 2 + z1 ^ 2 / 2 + z3 * z1)) z1 = z1 * (1 + z3 + z1) / (1 + (z3 + z1) + (z3 + z1) ^ 2 / 2) := by
  have hder : HasDerivAt (fun z1 ↦ log (1 + z3 + z1 + z3 ^ 2 / 2 + z1 ^ 2 / 2 + z3 * z1)) _ z1 :=
    (((((hasDerivAt_id' _).const_add (1 + z3)).add_const (z3 ^ 2 / 2)).fun_add (((hasDerivAt_id' _).fun_pow 2).div_const 2)).fun_add ((hasDerivAt_id' _).const_mul z3)).log (by positivity)
  rw [hder.deriv]
  ring

end MolybdenumOxideTrimerAndHydroxideIn
